import Mathlib

/-!
# Product of saturation current and sheet resistance in an emitter with Auger recombination

An n-type emitter has donor density N(x), surface value Nₛ, dose Q and surface recombination velocity S. Transport is steady, one-dimensional and at low injection. Electron mobility μ, hole diffusivity D, effective intrinsic density nᵢₑ, Auger coefficient C and defect lifetime τ are constant.

The variable y is the dose fraction above depth x (0 at the surface, 1 at the junction edge). The opacity is th = Q√(C/D), the surface parameter is s = S/(CNₛQ), and l = 1/(CτN²) is the ratio of defect to Auger recombination, constant for uniform doping.

The ratio u(y) of excess to equilibrium hole density, normalized to u(1) = 1, obeys u″ = th²(1+l)u and u′(0) = s·th²·u(0), primes denoting d/dy. Its solutions are taken as given. The reduced product F = u′(1)/th² is saturation current density times sheet resistance, in units of Cnᵢₑ²/μ.
-/

open Real

namespace ProductOfSaturationCurrentAndSheet

/-- The unnormalized defect-free hole profile cosh(th·y) + s·th·sinh(th·y) has slope s·th² at the surface y = 0, as the surface recombination condition requires. -/
theorem defect_free_profile_surface_slope (th s : ℝ) (hth : 0 < th) (hs : 0 < s) :
    deriv (fun y ↦ cosh (th * y) + s * th * sinh (th * y)) 0 = s * th ^ 2 := by
  have hder : HasDerivAt (fun y ↦ cosh (th * y) + s * th * sinh (th * y)) _ 0 :=
    ((hasDerivAt_id' _).const_mul th).cosh.fun_add (((hasDerivAt_id' _).const_mul th).sinh.const_mul (s * th))
  rw [hder.deriv]
  simp
  ring

/-- For the defect-free profile cosh(th·y) + s·th·sinh(th·y), normalized to 1 at the junction edge, the reduced product F = u′(1)/th² equals (tanh(th)/th + s)/(1 + s·th·tanh(th)). -/
theorem defect_free_reduced_product (th s : ℝ) (hth : 0 < th) (hs : 0 < s) :
    deriv (fun y ↦ cosh (th * y) + s * th * sinh (th * y)) 1 / (th ^ 2 * (cosh th + s * th * sinh th)) = (tanh th / th + s) / (1 + s * th * tanh th) := by
  have hder : HasDerivAt (fun y ↦ cosh (th * y) + s * th * sinh (th * y)) _ 1 :=
    ((hasDerivAt_id' _).const_mul th).cosh.fun_add (((hasDerivAt_id' _).const_mul th).sinh.const_mul (s * th))
  rw [hder.deriv]
  rw [Real.tanh_eq_sinh_div_cosh]
  field_simp

/-- At s = 1/(th·tanh(th)), the defect-free reduced product is the arithmetic mean of tanh(th)/th and 1/(th·tanh(th)), the expressions for zero and for infinite surface recombination velocity. -/
theorem reduced_product_halfway_at_transport_crossover (th : ℝ) (hth : 0 < th) :
    (tanh th / th + 1 / (th * tanh th)) / (1 + 1 / (th * tanh th) * th * tanh th) = (tanh th / th + 1 / (th * tanh th)) / 2 := by
  grind

/-- For the profile cosh(th·√(1+l)·y) of a uniformly doped layer with defects and no surface recombination, normalized to 1 at the junction edge, the reduced product F = u′(1)/th² equals √(1+l)·tanh(th·√(1+l))/th. -/
theorem passivated_uniform_layer_reduced_product_with_defects (th l : ℝ) (hth : 0 < th) (hl : 0 < l) :
    deriv (fun y ↦ cosh (th * √(1 + l) * y)) 1 / (th ^ 2 * cosh (th * √(1 + l))) = √(1 + l) * tanh (th * √(1 + l)) / th := by
  have hder : HasDerivAt (fun y ↦ cosh (th * √(1 + l) * y)) _ 1 :=
    ((hasDerivAt_id' _).const_mul (th * √(1 + l))).cosh
  rw [hder.deriv]
  rw [Real.tanh_eq_sinh_div_cosh]
  field_simp

end ProductOfSaturationCurrentAndSheet
